import Mathlib

/-!
# Pressure rise on dissociation with mass-dependent pumping speeds

A plasma dissociates a feed gas in a well-mixed, steady chamber. Feed rate and temperature are fixed, and the pressure is that of the neutrals, an ideal gas. The exhaust is a screen, crossed without collisions, in series with a pump of species-independent speed spx. The screen's conductance is cs for the feed and cs/√μ for a product of μ times the feed's molecular mass. A species' reciprocal pumping speed is 1/spx plus its reciprocal conductance.

Here mu1 and mu2 are product-to-feed mass ratios, u = cs/spx, aa is the fraction of feed converted, and mx is the number of product particles per converted molecule. The screen's share of the feed's flow resistance is w = spx/(spx+cs) = 1/(1+u). Relative to equal pumping speeds, the pressure rise is reduced by the fraction η = w(mx−s)/(mx−1), where s sums √μ over one converted molecule's products.
-/

open Real

namespace PressureRiseOnDissociationWithMass

/-- With screen and pump in series, the pumping speed of the feed divided by that of a product with mass ratio mu1 equals 1 − w(1 − √mu1), where w = spx/(spx + cs). -/
theorem feed_to_product_pumping_speed_ratio (cs spx mu1 : ℝ) (hcs : 0 < cs) (hspx : 0 < spx) (hmu1 : 0 < mu1) :
    (1 / spx + √mu1 / cs) / (1 / spx + 1 / cs) = 1 - spx / (spx + cs) * (1 - √mu1) := by
  field_simp
  ring

/-- For a molecule that splits into one fragment of mass ratio mu1 and two of mass ratio mu2, as in SF₆ → SF₄ + 2 F, the plasma-on to plasma-off pressure ratio is written as the unconverted fraction plus the product yields weighted by their feed-to-product speed ratios. This expression equals the equal-speed value 1 + aa(3 − 1) minus the correction aa(3 − √mu1 − 2√mu2)/(1 + u). -/
theorem pressure_ratio_for_three_fragments (u mu1 mu2 aa : ℝ) (hu : 0 < u) (hmu1 : 0 < mu1) (hmu2 : 0 < mu2) (haa : 0 < aa) :
    1 - aa + aa * (1 + √mu1 / u + 2 * (1 + √mu2 / u)) / (1 + 1 / u) = 1 + aa * (3 - 1) - aa * (3 - √mu1 - 2 * √mu2) / (1 + u) := by
  field_simp
  ring

/-- At s = √mx, the value for fragments of equal mass, the factor η/w = (mx − s)/(mx − 1) equals √mx/(√mx + 1), for positive mx other than 1. -/
theorem relative_correction_factor_for_equal_mass_fragments (mx : ℝ) (hmx : 0 < mx) (hne : mx - 1 ≠ 0) :
    (mx - √mx) / (mx - 1) = √mx / (√mx + 1) := by
  grind

end PressureRiseOnDissociationWithMass
